import Mathlib

/-!
# Gas diffusion and wall reaction in a long cylindrical hole

A dilute gas enters a long cylindrical hole of radius a and depth L, with L much larger than a. Its atoms collide with the wall and not with each other, and unreacted atoms leave the wall with a cosine distribution and the Maxwellian flux distribution of speeds at the gas temperature. vb is the mean speed of the gas atoms.

At each wall collision an atom reacts with a small probability s, the same everywhere in the hole. The bottom is inert, and the density just inside the mouth is fixed. The coordinate z is the distance from the mouth, and q = √(3s)/(2a) is the inverse of the decay length of the density in a very deep hole. The steady density divided by its value at the mouth is cosh(q(L − z))/cosh(qL).
-/

open Real

namespace GasDiffusionAndWallReactionIn

/-- For a mean square axial flight length 8a²/3 and a mean flight duration 2a/vb, the axial diffusion coefficient, which is the first divided by twice the second, equals 2·a·vb/3. -/
theorem diffusion_coefficient_from_flight_averages (a vb : ℝ) (ha : 0 < a) (hvb : 0 < vb) :
    8 * a ^ 2 / 3 / (2 * (2 * a / vb)) = 2 * a * vb / 3 := by
  field_simp
  ring

/-- The relative density profile cosh(q(L − z))/cosh(qL) has zero slope in z at the bottom of the hole, z = L. -/
theorem density_gradient_zero_at_bottom (q L : ℝ) (hq : 0 < q) (hL : 0 < L) :
    deriv (fun z ↦ cosh (q * (L - z)) / cosh (q * L)) L = 0 := by
  have hder : HasDerivAt (fun z ↦ cosh (q * (L - z)) / cosh (q * L)) _ L :=
    (((hasDerivAt_id' _).const_sub L).const_mul q).cosh.div_const (cosh (q * L))
  rw [hder.deriv]
  norm_num

end GasDiffusionAndWallReactionIn
